import Mathlib

/-!
# Birth-time window of etch pits covering a point on a Si(111) terrace

On Si(111) etched in NH₄F, straight steps recede at speed vs and expose fresh terrace. Circular pits nucleate on the exposed surface and spread at radial speed bs·vs, so bs is the ratio of pit speed to step speed. Consider a point P at distance x behind the exposing step, and a pit birthplace at distance r from P, at angle p to the direction of step motion. A pit born there has reached P if its age is at least r/(bs·vs). Its age cannot exceed (x − r·cos p)/vs, the time since the birthplace was exposed. The difference of these two times, when nonnegative, is the length of the window of birth times for pits that cover P. Both theorems take x, vs, bs and p positive; the first also takes r positive.
-/

open Real

namespace BirthTimeWindowOfEtchPits

/-- The time since the birthplace was exposed, minus the time a pit needs to spread from there to P, equals x/vs − r(1 + bs·cos p)/(bs·vs). -/
theorem birth_time_window_eq (x r vs p bs : ℝ) (hx : 0 < x) (hr : 0 < r) (hvs : 0 < vs) (hp : 0 < p) (hbs : 0 < bs) :
    (x - r * cos p) / vs - r / (bs * vs) = x / vs - r * (1 + bs * cos p) / (bs * vs) := by
  field_simp
  ring

/-- Provided 1 + bs·cos p ≠ 0, the window length x/vs − r(1 + bs·cos p)/(bs·vs) is zero at r = bs·x/(1 + bs·cos p). -/
theorem birth_time_window_vanishes_at_limiting_distance (x vs p bs : ℝ) (hx : 0 < x) (hvs : 0 < vs) (hp : 0 < p) (hbs : 0 < bs)
    (hne : 1 + bs * cos p ≠ 0) :
    x / vs - bs * x / (1 + bs * cos p) * (1 + bs * cos p) / (bs * vs) = 0 := by
  field_simp
  ring

end BirthTimeWindowOfEtchPits
